import Mathlib

/-!
# Locating an oxide trap by source-drain reversal

An oxide trap exchanges electrons only with the channel directly below it, in a uniform n-channel transistor in strong inversion. Under drain bias V, a gate-bias shift restores the trap's zero-drain-bias ratio of mean capture to emission time. The shifts are p for forward and q for reversed bias; s is the trap's distance from the forward source divided by the channel length.

Without contact resistance, dF = p/V, dR = q/V and ratio = dF/(dF + dR). Here ep is V divided by twice the reference gate overdrive, rho = √(1 − 4ep²s(1 − s)), and b = 2ep·s(1 − s)/(1 + rho) is the amount by which dF and dR fall below s and 1 − s.

With contact resistance, to lowest order in V over overdrive, cF = p/V and cR = q/V; rA and rB are the fractions of V that drop at the forward source and forward drain contacts.
-/

open Real

namespace LocatingAnOxideTrapBySource

/-- The position estimate from the two shifts, ratio, differs from the true relative position s by −b(1 − 2s)/(1 − 2b). -/
theorem position_error_of_shift_ratio (s ep rho b dF dR ratio : ℝ) (hs : 0 < s) (hep : 0 < ep) (hne : 1 + rho ≠ 0)
    (hne1 : dF + dR ≠ 0) (hne2 : 1 - 2 * b ≠ 0)
    (erho : rho = √(1 - 4 * ep ^ 2 * s * (1 - s)))
    (eb : b = 2 * ep * s * (1 - s) / (1 + rho)) (edF : dF = s - b) (edR : dR = 1 - s - b)
    (eratio : ratio = dF / (dF + dR)) :
    ratio - s = (-b) * (1 - 2 * s) / (1 - 2 * b) := by
  subst eratio edR edF eb erho
  grind

/-- With series resistance at both contacts, the forward and reversed shifts add up to the full drain bias. -/
theorem shifts_sum_to_drain_bias_with_contact_resistance (s rA rB cF cR : ℝ) (hs : 0 < s) (hrA : 0 < rA) (hrB : 0 < rB)
    (ecF : cF = rA + (1 - rA - rB) * s) (ecR : cR = rB + (1 - rA - rB) * (1 - s)) :
    cF + cR = 1 := by
  subst ecR ecF
  ring

/-- The relative trap position s is the forward shift's share of the sum of both shifts, minus rA, divided by 1 − rA − rB. -/
theorem trap_position_corrected_for_contact_resistance (s rA rB cF cR : ℝ) (hs : 0 < s) (hrA : 0 < rA) (hrB : 0 < rB) (hne : 1 - rA - rB ≠ 0)
    (hne1 : cF + cR ≠ 0) (ecF : cF = rA + (1 - rA - rB) * s)
    (ecR : cR = rB + (1 - rA - rB) * (1 - s)) :
    (cF / (cF + cR) - rA) / (1 - rA - rB) = s := by
  subst ecR ecF
  field_simp
  ring

/-- The derivative of the position estimate p/(p + q) with respect to the forward shift p is q/(p + q)². -/
theorem deriv_position_estimate_forward_shift (p q : ℝ) (hp : 0 < p) (hq : 0 < q) :
    deriv (fun p ↦ p / (p + q)) p = q / (p + q) ^ 2 := by
  have hder : HasDerivAt (fun p ↦ p / (p + q)) _ p :=
    (hasDerivAt_id' _).fun_div ((hasDerivAt_id' _).add_const q) (by positivity)
  rw [hder.deriv]
  ring

/-- The derivative of the position estimate p/(p + q) with respect to the reversed shift q is −p/(p + q)². -/
theorem deriv_position_estimate_reversed_shift (p q : ℝ) (hp : 0 < p) (hq : 0 < q) :
    deriv (fun q ↦ p / (p + q)) q = (-p) / (p + q) ^ 2 := by
  have hder : HasDerivAt (fun q ↦ p / (p + q)) _ q :=
    (hasDerivAt_const _ p).fun_div ((hasDerivAt_id' _).const_add p) (by positivity)
  rw [hder.deriv]
  ring

end LocatingAnOxideTrapBySource
